import Mathlib

/-!
# Potential around an insulating hemispherical bubble on a flat cathode

An insulating hemispherical bubble of radius R sits with its flat face on a large plane cathode, z = 0. The electrolyte above has uniform conductivity and obeys Ohm's law. Charge is conserved, the cathode is an equipotential, no current crosses the bubble surface, and the disturbance caused by the bubble dies out far away. The potential, counted from its value in the electrolyte next to the cathode, is then g·z·(1 + R³/(2r³)), with z = r·cos th.

Here r is the distance from the centre of the flat face, th is the angle from the z axis, which is normal to the cathode and points into the electrolyte, and x and y are Cartesian coordinates in the cathode plane, measured from the same centre. The constant g is the derivative of the potential with respect to z far from the bubble, equal to the cathodic current density there divided by the conductivity.
-/

open Real

namespace PotentialAroundAnInsulatingHemisphericalBubble

/-- The derivative of the potential g·cos th·(r + R³/(2r²)) with respect to r is zero at the bubble surface, r = R. -/
theorem radial_derivative_of_potential_zero_at_bubble_surface (R g th : ℝ) (hR : 0 < R) (hg : 0 < g) (hth : 0 < th) :
    deriv (fun r ↦ g * cos th * (r + R ^ 3 / (2 * r ^ 2))) R = 0 := by
  have hder : HasDerivAt (fun r ↦ g * cos th * (r + R ^ 3 / (2 * r ^ 2))) _ R :=
    ((hasDerivAt_id' _).fun_add ((hasDerivAt_const _ (R ^ 3)).fun_div (((hasDerivAt_id' _).fun_pow 2).const_mul 2) (by positivity))).const_mul (g * cos th)
  rw [hder.deriv]
  field_simp
  ring

/-- At z = 0, the derivative of the potential with respect to z is g·(1 + R³/(2d³)), where d = √(x² + y²) is the distance from the centre of the bubble's flat face. -/
theorem normal_derivative_of_potential_at_cathode (x y R g : ℝ) (hx : 0 < x) (hy : 0 < y) (hR : 0 < R) (hg : 0 < g)
    (hne : 2 * (√(x ^ 2 + y ^ 2 + 0 ^ 2)) ^ 3 ≠ 0) :
    deriv (fun z ↦ g * z * (1 + R ^ 3 / (2 * (√(x ^ 2 + y ^ 2 + z ^ 2)) ^ 3))) 0 = g * (1 + R ^ 3 / (2 * (√(x ^ 2 + y ^ 2)) ^ 3)) := by
  have hder : HasDerivAt (fun z ↦ g * z * (1 + R ^ 3 / (2 * (√(x ^ 2 + y ^ 2 + z ^ 2)) ^ 3))) _ 0 :=
    ((hasDerivAt_id' _).const_mul g).fun_mul (((hasDerivAt_const _ (R ^ 3)).fun_div ((((((hasDerivAt_id' _).fun_pow 2).const_add (x ^ 2 + y ^ 2)).sqrt (by positivity)).fun_pow 3).const_mul 2) (by positivity)).const_add 1)
  rw [hder.deriv]
  ring

end PotentialAroundAnInsulatingHemisphericalBubble
